import Mathlib

/-!
# Charge-transfer presensing: charge sharing and the node drop with insufficient headroom

A memory cell (capacitance cs, voltage vc) is switched onto a bitline (capacitance cb), which a transfer gate joins to a sense node (capacitance Cd). All three capacitors are constant, leak-free and grounded. The bitline is precharged to the gate's cutoff voltage vp, and the node to vp + Hs, where Hs is the headroom. Cc = cb + cs is the combined capacitance, and a is the initial bitline drop from charge sharing, so the signal charge is Q = Cc·a. With u the bitline's drop below vp, charge conservation gives Cd·D = Cc·(a − u) for the node's drop D. With enough headroom, u tends to zero and D to G·a, with gain G = Cc/Cd. If Q > Cd·Hs, node and bitline instead approach the same voltage, so finally u = D − Hs. All variables in the theorems are positive.
-/

open Real

namespace ChargeTransferPresensingChargeSharingAnd

/-- The precharge voltage vp exceeds the capacitance-weighted mean of the bitline and cell voltages by cs·(vp − vc)/(cb + cs). This is the bitline drop from charge sharing. -/
theorem charge_sharing_bitline_drop (cs cb vp vc : ℝ) (hcs : 0 < cs) (hcb : 0 < cb) (hvp : 0 < vp) (hvc : 0 < vc) :
    vp - (cb * vp + cs * vc) / (cb + cs) = cs * (vp - vc) / (cb + cs) := by
  field_simp
  ring

/-- The node drop D = Cc·(Hs + a)/(Cc + Cd) satisfies the charge balance Cd·D = Cc·(a − u) with u = D − Hs, that is, with node and bitline at the same voltage. -/
theorem headroom_limited_drop_satisfies_charge_balance (a Cc Cd Hs : ℝ) (ha : 0 < a) (hCc : 0 < Cc) (hCd : 0 < Cd) (hHs : 0 < Hs) :
    Cd * (Cc * (Hs + a) / (Cc + Cd)) = Cc * (a - (Cc * (Hs + a) / (Cc + Cd) - Hs)) := by
  field_simp
  ring

/-- The headroom-limited node drop Cc·(Hs + a)/(Cc + Cd) equals the full-gain drop G·a times the factor (Cd·Hs + Cd·a)/(Q + Cd·a), where G = Cc/Cd and Q = Cc·a. -/
theorem headroom_limited_drop_eq_full_gain_drop_times_factor (a Cc Cd Hs : ℝ) (ha : 0 < a) (hCc : 0 < Cc) (hCd : 0 < Cd) (hHs : 0 < Hs) :
    Cc * (Hs + a) / (Cc + Cd) = Cc / Cd * a * (Cd * Hs + Cd * a) / (Cc * a + Cd * a) := by
  field_simp

end ChargeTransferPresensingChargeSharingAnd
